import Mathlib

/-!
# Two identities for the shortest vectors of a plane lattice

A plane lattice consists of the vectors mu + nv with integers m and n. In the first theorem U = |u|² and V = |v|², and m1 and n1 stand for |m| and |n|. For a reduced basis, meaning U ≤ V and |u·v| ≤ U/2, the squared length |mu + nv|² is at least m²U − |mn|U + n²V.

The second theorem concerns the lattice spanned by c = |c|(1, 0) and a = (−τ|c|, H), where τ = (1 + √5)/2 is the golden ratio and H is the spacing of the lattice rows parallel to c. The vector mc + na has the component |c|(m − nτ) along c. Here m1 and n1 stand for m and n.

In both theorems all variables are taken to be positive real numbers.
-/

open Real

namespace TwoIdentitiesForTheShortestVectors

/-- The expression m1²U − m1·n1·U + n1²V, the lower bound on the squared length of a lattice vector in a reduced basis, equals [(m1 − n1)² + m1·n1]U + n1²(V − U). -/
theorem squared_length_lower_bound_rearranged (U V m1 n1 : ℝ) (hU : 0 < U) (hV : 0 < V) (hm1 : 0 < m1) (hn1 : 0 < n1) :
    m1 ^ 2 * U - m1 * n1 * U + n1 ^ 2 * V = ((m1 - n1) ^ 2 + m1 * n1) * U + n1 ^ 2 * (V - U) := by
  ring

/-- With τ = (1 + √5)/2, the product of m1 − n1·τ, the component of a lattice vector along c in units of |c|, and m1 − n1·τ + n1·√5 equals m1² − m1·n1 − n1². -/
theorem golden_ratio_quadratic_form_factorization (m1 n1 : ℝ) (hm1 : 0 < m1) (hn1 : 0 < n1) :
    (m1 - n1 * (1 + √5) / 2) * (m1 - n1 * (1 + √5) / 2 + n1 * √5) = m1 ^ 2 - m1 * n1 - n1 ^ 2 := by
  grind

end TwoIdentitiesForTheShortestVectors
